import Mathlib

/-!
# A classical charge in a plane electromagnetic wave

A classical point charge moves, without radiation reaction, in a plane wave travelling along −z. Units: mass = c = e = 1. The phase is ph = w·(tt+zz), with wavenumber w, time tt and position zz.

An electron, moving along z at ph = 0, meets the vector potential A_x = Ks·sin(ph), with electric field Efield. Its four-velocity has time, x and z components gam, ux, ulong; et = gam+ulong is conserved, uminus = gam−ulong, and ux = A_x.

For a general charge qq, the potential A has transverse components Agx = Ks·sin(ph) and Agy = Bs·sin(2·ph). Where it vanishes, the four-momentum is p₀ = (pen,px,py,pz). With k = w·(1,0,0,−1) and kdotp = k·p₀, the solution is taken as p = p₀ − qq·A + fcoef·k, with fcoef fixed by the mass shell; Pgt and Pgz are its energy and z component.
-/

open Real

namespace AClassicalChargeInAPlane

/-- The Lorentz factor (et + (1 + ux²)/et)/2 satisfies the electron's energy equation: its proper-time derivative, written as w·et times its phase derivative, equals −ux·Efield. -/
theorem lorentz_factor_satisfies_energy_equation (ph Ks w et zz Efield ux : ℝ) (hph : 0 < ph) (hKs : 0 < Ks) (hw : 0 < w) (het : 0 < et)
    (eEfield : Efield = -deriv (fun tt ↦ Ks * sin (w * (tt + zz))) (ph / w - zz))
    (eux : ux = Ks * sin ph) :
    w * et * deriv (fun ph ↦ (et + (1 + (Ks * sin ph) ^ 2) / et) / 2) ph = (-ux) * Efield := by
  subst eux eEfield
  have hder1 : HasDerivAt (fun ph ↦ (et + (1 + (Ks * sin ph) ^ 2) / et) / 2) _ ph :=
    ((((((hasDerivAt_id' _).sin.const_mul Ks).fun_pow 2).const_add 1).div_const et).const_add et).div_const 2
  have hder2 : HasDerivAt (fun tt ↦ Ks * sin (w * (tt + zz))) _ (ph / w - zz) :=
    (((hasDerivAt_id' _).add_const zz).const_mul w).sin.const_mul Ks
  rw [hder1.deriv, hder2.deriv]
  field_simp
  ring

/-- The four-velocity with light-front components et and (1 + ux²)/et lies on the mass shell gam² − ulong² − ux² = 1. -/
theorem four_velocity_on_mass_shell (ph Ks et ux uminus gam ulong : ℝ) (hph : 0 < ph) (hKs : 0 < Ks) (het : 0 < et)
    (eux : ux = Ks * sin ph) (euminus : uminus = (1 + ux ^ 2) / et)
    (egam : gam = (et + uminus) / 2) (eulong : ulong = (et - uminus) / 2) :
    gam ^ 2 - ulong ^ 2 - ux ^ 2 = 1 := by
  subst eulong egam euminus eux
  field_simp
  ring

/-- The electron's Lorentz factor exceeds its initial value (et + 1/et)/2 by ux²/(2·et). -/
theorem lorentz_factor_in_wave (ph Ks et ux uminus gam : ℝ) (hph : 0 < ph) (hKs : 0 < Ks) (het : 0 < et)
    (eux : ux = Ks * sin ph) (euminus : uminus = (1 + ux ^ 2) / et)
    (egam : gam = (et + uminus) / 2) :
    gam = (et + 1 / et) / 2 + ux ^ 2 / (2 * et) := by
  subst egam euminus eux
  ring

/-- The z component of the four-velocity equals its initial value (et − 1/et)/2 minus ux²/(2·et). -/
theorem longitudinal_four_velocity_in_wave (ph Ks et ux uminus ulong : ℝ) (hph : 0 < ph) (hKs : 0 < Ks) (het : 0 < et)
    (eux : ux = Ks * sin ph) (euminus : uminus = (1 + ux ^ 2) / et)
    (eulong : ulong = (et - uminus) / 2) :
    ulong = (et - 1 / et) / 2 - ux ^ 2 / (2 * et) := by
  subst eulong euminus eux
  ring

/-- For an electron initially at rest (et = 1), the Lorentz factor is 1 + Ks²·sin²(ph)/2. -/
theorem lorentz_factor_from_rest (ph Ks : ℝ) (hph : 0 < ph) (hKs : 0 < Ks) :
    (1 + (1 + (Ks * sin ph) ^ 2) / 1) / 2 = 1 + Ks ^ 2 * (sin ph) ^ 2 / 2 := by
  ring

/-- For an electron initially at rest (et = 1), the z component of the four-velocity is −Ks²·sin²(ph)/2. -/
theorem longitudinal_four_velocity_from_rest (ph Ks : ℝ) (hph : 0 < ph) (hKs : 0 < Ks) :
    (1 - (1 + (Ks * sin ph) ^ 2) / 1) / 2 = (-Ks ^ 2) * (sin ph) ^ 2 / 2 := by
  ring

/-- In the drift rest frame, where et = μ = √(1 + Ks²/2), the position z, written as half the difference of the orbit's light-front coordinates t + z and t − z, is proportional to sin(2·ph). Its amplitude is Ks/(8μ) times the transverse amplitude Ks/(w·μ). -/
theorem longitudinal_oscillation_in_drift_frame (ph Ks w : ℝ) (hph : 0 < ph) (hKs : 0 < Ks) (hw : 0 < w) :
    (ph / w - ((1 + Ks ^ 2 / 2) * ph - Ks ^ 2 * sin (2 * ph) / 4) / (w * (√(1 + Ks ^ 2 / 2)) ^ 2)) / 2 = Ks / (8 * √(1 + Ks ^ 2 / 2)) * Ks / (w * √(1 + Ks ^ 2 / 2)) * sin (2 * ph) := by
  field_simp
  rw [Real.sq_sqrt (by positivity)]
  ring

/-- In the wave with components Agx and Agy, the momentum component px − qq·Agx satisfies the x component of the Lorentz equation: kdotp times its phase derivative equals −qq·(k·p) times the phase derivative of Agx, where k·p = w·(Pgt + Pgz). -/
theorem two_harmonic_wave_lorentz_equation_x (ph Ks w px py pz qq Bs Agx Agy pen kdotp fcoef Pgt Pgz : ℝ) (hph : 0 < ph)
    (hKs : 0 < Ks) (hw : 0 < w) (hne : 2 * kdotp ≠ 0) (eAgx : Agx = Ks * sin ph)
    (eAgy : Agy = Bs * sin (2 * ph)) (epen : pen = √(1 + px ^ 2 + py ^ 2 + pz ^ 2))
    (ekdotp : kdotp = w * (pen + pz))
    (efcoef : fcoef = ((-2) * qq * (px * Agx + py * Agy) + qq ^ 2 * (Agx ^ 2 + Agy ^ 2)) / (2 * kdotp))
    (ePgt : Pgt = pen + w * fcoef) (ePgz : Pgz = pz - w * fcoef) :
    kdotp * deriv (fun ph ↦ px - qq * (Ks * sin ph)) ph = (-qq) * w * (Pgt + Pgz) * deriv (fun ph ↦ Ks * sin ph) ph := by
  subst ePgz ePgt efcoef ekdotp epen eAgy eAgx
  have hder1 : HasDerivAt (fun ph ↦ px - qq * (Ks * sin ph)) _ ph :=
    (((hasDerivAt_id' _).sin.const_mul Ks).const_mul qq).const_sub px
  have hder2 : HasDerivAt (fun ph ↦ Ks * sin ph) _ ph :=
    (hasDerivAt_id' _).sin.const_mul Ks
  rw [hder1.deriv, hder2.deriv]
  ring

/-- In the wave with components Agx and Agy, the momentum component py − qq·Agy satisfies the y component of the Lorentz equation: kdotp times its phase derivative equals −qq·(k·p) times the phase derivative of Agy, where k·p = w·(Pgt + Pgz). -/
theorem two_harmonic_wave_lorentz_equation_y (ph Ks w px py pz qq Bs Agx Agy pen kdotp fcoef Pgt Pgz : ℝ) (hph : 0 < ph)
    (hKs : 0 < Ks) (hw : 0 < w) (hne : 2 * kdotp ≠ 0) (eAgx : Agx = Ks * sin ph)
    (eAgy : Agy = Bs * sin (2 * ph)) (epen : pen = √(1 + px ^ 2 + py ^ 2 + pz ^ 2))
    (ekdotp : kdotp = w * (pen + pz))
    (efcoef : fcoef = ((-2) * qq * (px * Agx + py * Agy) + qq ^ 2 * (Agx ^ 2 + Agy ^ 2)) / (2 * kdotp))
    (ePgt : Pgt = pen + w * fcoef) (ePgz : Pgz = pz - w * fcoef) :
    kdotp * deriv (fun ph ↦ py - qq * (Bs * sin (2 * ph))) ph = (-qq) * w * (Pgt + Pgz) * deriv (fun ph ↦ Bs * sin (2 * ph)) ph := by
  subst ePgz ePgt efcoef ekdotp epen eAgy eAgx
  have hder1 : HasDerivAt (fun ph ↦ py - qq * (Bs * sin (2 * ph))) _ ph :=
    ((((hasDerivAt_id' _).const_mul 2).sin.const_mul Bs).const_mul qq).const_sub py
  have hder2 : HasDerivAt (fun ph ↦ Bs * sin (2 * ph)) _ ph :=
    ((hasDerivAt_id' _).const_mul 2).sin.const_mul Bs
  rw [hder1.deriv, hder2.deriv]
  ring

/-- For a charge at rest where the potential vanishes (px = py = pz = 0), the energy pen + w·fcoef in the wave with components Agx and Agy equals 1 + qq²·(Agx² + Agy²)/2. -/
theorem two_harmonic_wave_energy_from_rest (ph Ks w qq Bs Agx Agy : ℝ) (hph : 0 < ph) (hKs : 0 < Ks) (hw : 0 < w)
    (hne : 2 * (w * (√(1 + 0 ^ 2 + 0 ^ 2 + 0 ^ 2) + 0)) ≠ 0) (eAgx : Agx = Ks * sin ph)
    (eAgy : Agy = Bs * sin (2 * ph)) :
    √(1 + 0 ^ 2 + 0 ^ 2 + 0 ^ 2) + w * (((-2) * qq * (0 * (Ks * sin ph) + 0 * (Bs * sin (2 * ph))) + qq ^ 2 * ((Ks * sin ph) ^ 2 + (Bs * sin (2 * ph)) ^ 2)) / (2 * (w * (√(1 + 0 ^ 2 + 0 ^ 2 + 0 ^ 2) + 0)))) = 1 + qq ^ 2 * (Agx ^ 2 + Agy ^ 2) / 2 := by
  subst eAgy eAgx
  field_simp
  ring

end AClassicalChargeInAPlane
